import Mathlib

/-!
# Cancellation of the G = 0 divergences in a periodic solid and the αZ pressure

In Hartree atomic units, a crystal cell of volume Vc holds Nn valence electrons and ions of total charge Zc. The Coulomb kernel 1/r is replaced by exp(−mu·r)/r, whose Fourier transform at wave number q is 4π/(q² + mu²). At reciprocal lattice vector G = 0, the Hartree, local pseudopotential and ion–ion energies per cell then contain terms proportional to 1/mu², taken here as given. The symbol t is the Ewald splitting parameter (an inverse length), and cc is a constant added to the kernel's transform at G = 0 in all three interactions. The symbol al is the sum, over the cell's ions, of the integrals over all space of the non-Coulombic parts of their local pseudopotentials. These parts contribute the finite αZ energy Nn·al/Vc per cell. All variables are assumed positive.
-/

open Real

namespace CancellationOfTheGDivergencesIn

/-- The expression 4π·exp(−(q² + mu²)/(4t²))/(q² + mu²) for the Fourier transform of the long-range part of the screened kernel has the derivative 2π·exp(−(q² + mu²)/(4t²))/t³ with respect to the splitting parameter t. -/
theorem long_range_kernel_transform_deriv_splitting_parameter (q mu t : ℝ) (hq : 0 < q) (hmu : 0 < mu) (ht : 0 < t) :
    deriv (fun t ↦ 4 * π * exp ((-(q ^ 2 + mu ^ 2)) / (4 * t ^ 2)) / (q ^ 2 + mu ^ 2)) t = 2 * π * exp ((-(q ^ 2 + mu ^ 2)) / (4 * t ^ 2)) / t ^ 3 := by
  have hder : HasDerivAt (fun t ↦ 4 * π * exp ((-(q ^ 2 + mu ^ 2)) / (4 * t ^ 2)) / (q ^ 2 + mu ^ 2)) _ t :=
    (((hasDerivAt_const _ (-(q ^ 2 + mu ^ 2))).fun_div (((hasDerivAt_id' _).fun_pow 2).const_mul 4) (by positivity)).exp.const_mul (4 * π)).div_const (q ^ 2 + mu ^ 2)
  rw [hder.deriv]
  field_simp
  ring

/-- The 1/mu² terms of the Hartree, local pseudopotential and ion–ion energies add up to 2π(Nn − Zc)²/(Vc·mu²), which is proportional to the square of the cell's net charge. -/
theorem divergent_terms_sum_to_net_charge_square (mu Vc Nn Zc : ℝ) (hmu : 0 < mu) (hVc : 0 < Vc) (hNn : 0 < Nn) (hZc : 0 < Zc) :
    2 * π * Nn ^ 2 / (Vc * mu ^ 2) - 4 * π * Nn * Zc / (Vc * mu ^ 2) + 2 * π * Zc ^ 2 / (Vc * mu ^ 2) = 2 * π * (Nn - Zc) ^ 2 / (Vc * mu ^ 2) := by
  ring

/-- The changes in the Hartree, local pseudopotential and ion–ion energies caused by adding cc to the kernel at G = 0 add up to cc·(Nn − Zc)²/(2·Vc). -/
theorem kernel_shift_terms_sum_to_net_charge_square (Vc Nn Zc cc : ℝ) (hVc : 0 < Vc) (hNn : 0 < Nn) (hZc : 0 < Zc) (hcc : 0 < cc) :
    cc * Nn ^ 2 / (2 * Vc) - cc * Nn * Zc / Vc + cc * Zc ^ 2 / (2 * Vc) = cc * (Nn - Zc) ^ 2 / (2 * Vc) := by
  ring

/-- The pressure of the αZ term, minus the derivative of its energy Nn·al/Vc with respect to the cell volume Vc at fixed Nn and al, equals that energy divided by Vc. -/
theorem alpha_z_pressure_eq_energy_per_volume (Vc Nn al : ℝ) (hVc : 0 < Vc) (hNn : 0 < Nn) (hal : 0 < al) :
    -deriv (fun Vc ↦ Nn * al / Vc) Vc = Nn * al / Vc / Vc := by
  have hder : HasDerivAt (fun Vc ↦ Nn * al / Vc) _ Vc :=
    (hasDerivAt_const _ (Nn * al)).fun_div (hasDerivAt_id' _) (by positivity)
  rw [hder.deriv]
  ring

end CancellationOfTheGDivergencesIn
